import Mathlib

/-!
# Wall temperatures in a liquid-filled gap between two unequally heated dies

A Newtonian, incompressible liquid with constant properties flows between two dies in steady, laminar, developed flow without slip. The wall fluxes are uniform, the temperature field is developed, and viscous heating, buoyancy and radiation are neglected.

B is the full gap width and K0 the liquid's thermal conductivity. Q1 and Q2 are the heat fluxes entering the liquid at walls 1 and 2. The theorems take all four as positive. With η the distance from wall 1 divided by B, the energy balance gives the excess of the temperature over the flow-weighted bulk temperature Tm as

θ(η) = th1 − (B·Q1/K0)·η + (B/K0)·(Q1 + Q2)·(η³ − η⁴/2).

Here th1 = T1 − Tm = (2B/K0)·(26·Q1 − 9·Q2)/140, and T1, T2 are the wall temperatures. The theorems are algebraic consequences of these expressions, which are taken as given.
-/

open Real

namespace WallTemperaturesInALiquidFilled

/-- With th1 = (2B/K0)·(26·Q1 − 9·Q2)/140, the Nusselt number of wall 1 based on the hydraulic diameter 2B, namely 2B·Q1/(K0·th1), equals 140/(26 − 9·Q2/Q1), provided both denominators are nonzero. -/
theorem nusselt_number_at_wall_one (B K0 Q1 Q2 th1 : ℝ) (hB : 0 < B) (hK0 : 0 < K0) (hQ1 : 0 < Q1) (hQ2 : 0 < Q2)
    (hne : K0 * th1 ≠ 0) (hne1 : 26 - 9 * Q2 / Q1 ≠ 0)
    (eth1 : th1 = 2 * B / K0 * (26 * Q1 - 9 * Q2) / 140) :
    2 * B * Q1 / (K0 * th1) = 140 / (26 - 9 * Q2 / Q1) := by
  subst eth1
  field_simp

/-- The profile θ evaluated at wall 2 (η = 1), which is T2 − Tm, equals (2B/K0)·(26·Q2 − 9·Q1)/140. -/
theorem excess_temperature_at_wall_two (B K0 Q1 Q2 : ℝ) (hB : 0 < B) (hK0 : 0 < K0) (hQ1 : 0 < Q1) (hQ2 : 0 < Q2) :
    2 * B / K0 * (26 * Q1 - 9 * Q2) / 140 - B * Q1 * 1 / K0 + B / K0 * (Q1 + Q2) * (1 ^ 3 - 1 ^ 4 / 2) = 2 * B / K0 * (26 * Q2 - 9 * Q1) / 140 := by
  ring

/-- The excess th1 at wall 1 minus the value of the profile θ at wall 2 (η = 1), which is T1 − T2, equals B·(Q1 − Q2)/(2·K0). -/
theorem temperature_difference_between_walls (B K0 Q1 Q2 th1 : ℝ) (hB : 0 < B) (hK0 : 0 < K0) (hQ1 : 0 < Q1) (hQ2 : 0 < Q2)
    (eth1 : th1 = 2 * B / K0 * (26 * Q1 - 9 * Q2) / 140) :
    th1 - (2 * B / K0 * (26 * Q1 - 9 * Q2) / 140 - B * Q1 * 1 / K0 + B / K0 * (Q1 + Q2) * (1 ^ 3 - 1 ^ 4 / 2)) = B * (Q1 - Q2) / (2 * K0) := by
  subst eth1
  ring

end WallTemperaturesInALiquidFilled
